import Mathlib

/-!
# Scalar and tensor polarisability of an atomic level: angular factors

A weak, static, uniform electric field F along z shifts sublevel M of an isolated atomic level (angular momentum J≥1, definite parity, spinless nucleus) by −(F²/2)(α₀+α₂·fM) to second order. Here α₀ and α₂ are the scalar and tensor polarisabilities, and fM is f(M) = (3M²−J(J+1))/(J(2J−1)).

Each dipole-coupled level, with angular momentum J′=J−1, J or J+1, contributes to α₂ and α₀ in the ratio r = −[3X(X−1)−8J(J+1)]/[2(J+1)(2J+3)], where X = J(J+1)+2−J′(J′+1). The symbols rmid and rup denote r for J′=J and J′=J+1.

The symbols wlow and wmid are the standard closed forms of the squared 3j symbol (J 1 J′; −M 0 M) for J′=J−1 and J′=J. This square weights a coupled level's contribution to the polarisability of sublevel M.

These formulas are taken as given. The theorems are algebraic identities with J and M real.
-/

open Real

namespace ScalarAndTensorPolarisabilityOfAn

/-- The shift of sublevel M minus that of sublevel M−1, in units of α₂F², is −(f(M) − f(M−1))/2. It equals −3(2M−1)/(2J(2J−1)). -/
theorem spacing_of_neighbouring_sublevels (J M fM : ℝ) (hJ : 0 < J) (hne : J * (2 * J - 1) ≠ 0) (hne1 : 2 * J * (2 * J - 1) ≠ 0)
    (efM : fM = (3 * M ^ 2 - J * (J + 1)) / (J * (2 * J - 1))) :
    (-(fM - (3 * (M - 1) ^ 2 - J * (J + 1)) / (J * (2 * J - 1)))) / 2 = (-3) * (2 * M - 1) / (2 * J * (2 * J - 1)) := by
  subst efM
  field_simp
  ring

/-- The ratios for J′ = J and J′ = J+1, multiplied by their statistical weights 2J′+1, add up to 2J−1. This is the opposite of the corresponding term for J′ = J−1, where r = −1. -/
theorem statistically_weighted_ratios_cancel (J rmid rup : ℝ) (hJ : 0 < J) (ermid : rmid = (2 * J - 1) / (J + 1))
    (erup : rup = (-J) * (2 * J - 1) / ((J + 1) * (2 * J + 3))) :
    (2 * J + 1) * rmid + (2 * J + 3) * rup = 2 * J - 1 := by
  subst erup ermid
  field_simp
  ring

end ScalarAndTensorPolarisabilityOfAn
